import Mathlib

/-!
# Orbital and Pauli susceptibilities of independent electrons in two and three dimensions

Independent electrons of charge −ee and band mass ms respond to a weak static magnetic field x (SI units). hb is ħ, kf the Fermi wave number, gg the degeneracy (spin and valleys), m0 the free-electron mass and gz the spin g-factor. A transverse vector potential A of wave number q drives the particle current ee·χ_T·A. In a plane, the density is n = gg·kf²/(4π), the density of states per area is D = gg·ms/(2π·hb²), and the cyclotron frequency is ω_c = ee·x/ms. The orbital and Pauli susceptibilities χ_orb and χ_P appear divided by μ₀. At nonzero temperature in a plane, both susceptibilities and the grand potential's x² term carry the band-bottom Fermi occupation f(0), a factor omitted here. The expressions from perturbation theory and Landau levels are premises; the theorems verify algebra and calculus steps between them.
-/

open Real

namespace OrbitalAndPauliSusceptibilitiesOfIndependent

/-- With the planar density n = gg·kf²/(4π), the expression n·q²/(6·ms·kf²), which is the zero-temperature transverse response for q ≤ 2·kf, equals gg·q²/(24π·ms). -/
theorem planar_transverse_response_in_terms_of_degeneracy (q ms kf gg : ℝ) (hq : 0 < q) (hms : 0 < ms) (hkf : 0 < kf) (hgg : 0 < gg) :
    gg * kf ^ 2 / (4 * π) * q ^ 2 / (6 * ms * kf ^ 2) = gg * q ^ 2 / (24 * π * ms) := by
  field_simp
  ring

/-- The term D·(hb·ω_c)²/24 of the Landau-level grand potential per area, taken without the factor f(0), equals gg·ee²·x²/(48π·ms). -/
theorem landau_level_grand_potential_quadratic_term (x ms hb ee gg : ℝ) (hx : 0 < x) (hms : 0 < ms) (hhb : 0 < hb) (hee : 0 < ee)
    (hgg : 0 < gg) :
    gg * ms / (2 * π * hb ^ 2) * (hb * ee * x / ms) ^ 2 / 24 = gg * ee ^ 2 * x ^ 2 / (48 * π * ms) := by
  field_simp
  ring

/-- Minus the derivative of the grand-potential term gg·ee²·x²/(48π·ms) with respect to the field x, divided by x, equals −gg·ee²/(24π·ms), the Landau value of χ_orb/μ₀ for the sheet. -/
theorem landau_susceptibility_from_quadratic_term (x ms ee gg : ℝ) (hx : 0 < x) (hms : 0 < ms) (hee : 0 < ee) (hgg : 0 < gg) :
    (-deriv (fun x ↦ gg * ee ^ 2 * x ^ 2 / (48 * π * ms)) x) / x = (-gg) * ee ^ 2 / (24 * π * ms) := by
  have hder : HasDerivAt (fun x ↦ gg * ee ^ 2 * x ^ 2 / (48 * π * ms)) _ x :=
    (((hasDerivAt_id' _).fun_pow 2).const_mul (gg * ee ^ 2)).div_const (48 * π * ms)
  rw [hder.deriv]
  field_simp
  ring

/-- In a plane, the ratio of χ_orb/μ₀ = −gg·ee²/(24π·ms) to χ_P/μ₀ = (gz·μ_B/2)²·D, with Bohr magneton μ_B = ee·hb/(2·m0), equals −(1/3)·(2·m0/(gz·ms))². -/
theorem planar_orbital_to_pauli_ratio (ms m0 hb ee gg gz : ℝ) (hms : 0 < ms) (hm0 : 0 < m0) (hhb : 0 < hb) (hee : 0 < ee)
    (hgg : 0 < gg) (hgz : 0 < gz) :
    (-gg) * ee ^ 2 / (24 * π * ms) / ((gz * ee * hb / (4 * m0)) ^ 2 * gg * ms / (2 * π * hb ^ 2)) = (-(1 / 3)) * (2 * m0 / (gz * ms)) ^ 2 := by
  field_simp
  ring

/-- For free electrons in three dimensions (ms the free-electron mass, spin g-factor 2), the squared Bohr magneton (ee·hb/(2·ms))² times the density of states per volume ms·kf/(π²·hb²) equals ee²·kf/(4π²·ms), their χ_P/μ₀ at zero temperature. -/
theorem free_electron_pauli_susceptibility_three_dimensions (ms hb ee kf : ℝ) (hms : 0 < ms) (hhb : 0 < hb) (hee : 0 < ee) (hkf : 0 < kf) :
    (ee * hb / (2 * ms)) ^ 2 * ms * kf / (π ^ 2 * hb ^ 2) = ee ^ 2 * kf / (4 * π ^ 2 * ms) := by
  field_simp
  ring

/-- For free electrons in three dimensions at zero temperature, the ratio of χ_orb/μ₀ = −ee²·kf/(12π²·ms) to χ_P/μ₀ = ee²·kf/(4π²·ms) equals −1/3. -/
theorem free_electron_orbital_to_pauli_ratio_three_dimensions (ms ee kf : ℝ) (hms : 0 < ms) (hee : 0 < ee) (hkf : 0 < kf) :
    (-ee ^ 2) * kf / (12 * π ^ 2 * ms) / (ee ^ 2 * kf / (4 * π ^ 2 * ms)) = (-1) / 3 := by
  field_simp
  ring

end OrbitalAndPauliSusceptibilitiesOfIndependent
